import Mathlib

/-!
# Density of states and Drude sheet conductivity of a doped graphene layer

Each layer of intercalation-doped multilayer graphene is treated as an independent sheet with conical bands E = ±ħv_F k and fourfold degeneracy (two spins, two valleys). Carriers scatter elastically, and the temperature tends to zero.

The symbols, all positive, are: hb, the reduced Planck constant ħ, so that 2π·hb is h; v, the band speed v_F; En, the magnitude of the energy measured from the Dirac point; kf, the Fermi wave number; q, the elementary charge; l, the transport mean free path at the Fermi level.

A disc of radius k in the wave-vector plane holds 4·πk²/(2π)² states per unit area of one layer, so the carrier density per layer is n = kf²/π. The transport time is τ = l/v, and the mass used in the Drude formula is m = hb·kf/v.
-/

open Real

namespace DensityOfStatesAndDrudeSheet

/-- The number of states per unit area between the Dirac point and the energy En, 4/(2π)² · π(En/(hb·v))², has derivative 2·En/(π·hb²·v²) with respect to En. This is the density of states of one layer. -/
theorem density_of_states_eq_deriv_state_count (hb v En : ℝ) (hhb : 0 < hb) (hv : 0 < v) (hEn : 0 < En) :
    deriv (fun En ↦ 4 / (2 * π) ^ 2 * π * (En / (hb * v)) ^ 2) En = 2 * En / (π * hb ^ 2 * v ^ 2) := by
  have hder : HasDerivAt (fun En ↦ 4 / (2 * π) ^ 2 * π * (En / (hb * v)) ^ 2) _ En :=
    (((hasDerivAt_id' _).div_const (hb * v)).fun_pow 2).const_mul (4 / (2 * π) ^ 2 * π)
  rw [hder.deriv]
  grind

/-- At the Fermi energy hb·v·kf, the density of states 2·En/(π·hb²·v²) equals 2·kf/(π·hb·v). -/
theorem density_of_states_at_fermi_wave_number (hb v kf : ℝ) (hhb : 0 < hb) (hv : 0 < v) (hkf : 0 < kf) :
    2 * (hb * v * kf) / (π * hb ^ 2 * v ^ 2) = 2 * kf / (π * hb * v) := by
  field_simp

/-- With n = kf²/π, τ = l/v and m = hb·kf/v, the Drude expression n·q²·τ/m for the sheet conductivity equals (2q²/h)·kf·l, where h = 2π·hb. -/
theorem drude_sheet_conductivity_in_terms_of_mean_free_path (q hb v kf l : ℝ) (hq : 0 < q) (hhb : 0 < hb) (hv : 0 < v) (hkf : 0 < kf) (hl : 0 < l) :
    kf ^ 2 / π * q ^ 2 * (l / v) / (hb * kf / v) = 2 * q ^ 2 / (2 * π * hb) * kf * l := by
  field_simp

end DensityOfStatesAndDrudeSheet
